import Mathlib

/-!
# Spin Coulomb drag: Bose factors and the density spectrum of the Fermi gas

In an unpolarised electron gas, the drag rate between the spin species is, to second order in their interaction, a convolution of two free-gas density spectra, each proportional to (1 + N)L. Here N = 1/(exp(ħω/k_BT) − 1) is the Bose factor, and x and u are the two convolved frequencies in units of k_BT/ħ.

With ħ = m = k_F = 1, wave number q and frequency w, L = π∫d³k/(2π)³ (p(k) − p(k+q)) δ(w − ε(k+q) + ε(k)), where p is the Fermi occupation and ε(k) = k²/2. At zero temperature the delta function gives a factor 1/q and two planes at signed distances w/q ∓ q/2 from the centre of the Fermi sphere. When both cut the sphere, the cross-sections have areas π(1 − (w/q ∓ q/2)²). This evaluation of the integral is taken as given.
-/

open Real

namespace SpinCoulombDragBoseFactorsAnd

/-- For positive reduced frequencies x and u with Bose factors N₁ = 1/(exp x − 1) and N₂ = 1/(exp u − 1), the product (1 − exp(−x − u))(1 + N₁)(1 + N₂) equals 1 + N₁ + N₂. -/
theorem bose_factor_product_eq_sum (x u : ℝ) (hx : 0 < x) (hu : 0 < u) (hne : exp x - 1 ≠ 0) (hne1 : exp u - 1 ≠ 0) :
    (1 - exp ((-x) - u)) * (1 + 1 / (exp x - 1)) * (1 + 1 / (exp u - 1)) = 1 + 1 / (exp x - 1) + 1 / (exp u - 1) := by
  simp only [Real.exp_add, Real.exp_sub, Real.exp_neg]
  field_simp
  ring

/-- For positive q and w, the expression for L in three dimensions, π/q times the difference of the two cross-section areas divided by (2π)³, simplifies to w/(4πq). -/
theorem fermi_cross_section_difference_linear_in_frequency (q w : ℝ) (hq : 0 < q) (hw : 0 < w) :
    π / q * π * (1 - (w / q - q / 2) ^ 2 - (1 - (w / q + q / 2) ^ 2)) / (2 * π) ^ 3 = w / (4 * π * q) := by
  field_simp
  ring

end SpinCoulombDragBoseFactorsAnd
